import Mathlib

/-!
# Reaction zone and porosity of a porous lithium insertion electrode

A deep porous electrode, initially free of lithium, is discharged at the constant current density cur per geometric area. Its equilibrium potential is flat, the potential of its solid is uniform, and the electrolyte in its pores obeys Ohm's law with effective conductivity kap. Where the solid has room for lithium, the reaction current per electrode volume, from solid to electrolyte, is (kap/lam²)·eta; where it is full, the reaction stops. Here eta is the local overpotential (solid potential minus electrolyte potential minus equilibrium potential) and lam is the decay length of the reaction zone. x is the depth measured from the separator, tim the time since the start of discharge, cap the charge that can be stored per volume of electrode, and theta the filled fraction of the solid. ep is the porosity; the effective conductivity is taken as proportional to ep^(3/2), and the stored charge as proportional to 1 − ep.
-/

open Real

namespace ReactionZoneAndPorosityOfA

/-- The filled fraction tim·cur/(cap·lam)·exp(−x/lam) grows at a rate that, multiplied by cap, equals the insertion current per volume −(kap/lam²)·eta. The overpotential eta is here −(cur·lam/kap)·exp(−x/lam). -/
theorem initial_filling_satisfies_charge_balance (x lam cur kap cap tim eta : ℝ) (hx : 0 < x) (hlam : 0 < lam) (hcur : 0 < cur)
    (hkap : 0 < kap) (hcap : 0 < cap) (htim : 0 < tim)
    (eeta : eta = (-(cur * lam / kap)) * exp ((-x) / lam)) :
    cap * deriv (fun tim ↦ tim * cur / (cap * lam) * exp ((-x) / lam)) tim = (-(kap / lam ^ 2)) * eta := by
  subst eeta
  have hder : HasDerivAt (fun tim ↦ tim * cur / (cap * lam) * exp ((-x) / lam)) _ tim :=
    (((hasDerivAt_id' _).mul_const cur).div_const (cap * lam)).mul_const (exp ((-x) / lam))
  rw [hder.deriv]
  field_simp

/-- For the exponential filling profile theta whose edge lies at depth cur·tim/cap − lam, the charge stored per volume and time at a fixed depth is (cur/lam)·theta. -/
theorem filling_rate_of_moving_profile (x lam cur cap tim theta : ℝ) (hx : 0 < x) (hlam : 0 < lam) (hcur : 0 < cur)
    (hcap : 0 < cap) (htim : 0 < tim)
    (etheta : theta = exp ((-(x - (cur * tim / cap - lam))) / lam)) :
    cap * deriv (fun tim ↦ exp ((-(x - (cur * tim / cap - lam))) / lam)) tim = cur / lam * theta := by
  subst etheta
  have hder : HasDerivAt (fun tim ↦ exp ((-(x - (cur * tim / cap - lam))) / lam)) _ tim :=
    ((((((hasDerivAt_id' _).const_mul cur).div_const cap).sub_const lam).const_sub x).fun_neg.div_const lam).exp
  rw [hder.deriv]
  field_simp

/-- The ohmic loss across a full layer of thickness cur·tim/cap − lam and the kinetic loss cur·lam/kap add up to cur²·tim/(kap·cap), the ohmic loss up to a sharp front at depth cur·tim/cap. -/
theorem ohmic_plus_kinetic_loss_eq_sharp_front_loss (lam cur kap cap tim : ℝ) (hlam : 0 < lam) (hcur : 0 < cur) (hkap : 0 < kap)
    (hcap : 0 < cap) (htim : 0 < tim) :
    cur * (cur * tim / cap - lam) / kap + cur * lam / kap = cur ^ 2 * tim / (kap * cap) := by
  ring

/-- The derivative with respect to porosity of ep^(3/2)·(1 − ep), the product of the porosity factors of conductivity and stored charge, is ep^(1/2)·(3/2 − 5·ep/2). -/
theorem deriv_conductivity_capacity_product_wrt_porosity (ep : ℝ) (hep : 0 < ep) :
    deriv (fun ep ↦ (√ep) ^ 3 * (1 - ep)) ep = √ep * (3 / 2 - 5 * ep / 2) := by
  have hder : HasDerivAt (fun ep ↦ (√ep) ^ 3 * (1 - ep)) _ ep :=
    (((hasDerivAt_id' _).sqrt (by positivity)).fun_pow 3).fun_mul ((hasDerivAt_id' _).const_sub 1)
  rw [hder.deriv]
  grind

end ReactionZoneAndPorosityOfA
